import Mathlib

/-!
# Nuclear-spin dephasing in a quantum dot: effective site count and isotopic scaling

An electron spin in a quantum dot dephases through quasi-static shifts from spin-1/2 nuclei, which occupy a fraction q of the lattice sites. The contact couplings are proportional to the smooth electron density f = exp(−r²/l²)/(πl²) · (2/w)cos²(πz/w) for |z| ≤ w/2, zero outside, with lateral radius l and well width w. The integrals ∫f² dV = 3/(4πl²w) and ∫f⁴ dV = 35/(32π³l⁶w³) are taken as given. With n₀ sites per volume, the effective site count controlling the decay shape is N₄ = n₀(∫f² dV)²/∫f⁴ dV.

For qN₄ ≫ 1 the well gives a nearly Gaussian decay with time T₂*, where 1/T₂*² = q·a1; thus a1 is the squared dephasing rate per unit isotopic fraction. An independent Gaussian shift from the barriers adds the squared rate a2 = 1/T_b², assumed independent of q. The combined dephasing time is T_tot = 1/√(q·a1 + a2).
-/

open Real

namespace NuclearSpinDephasingInAQuantum

/-- For positive lateral radius l and well width w, the square of 3/(4πl²w), the value of ∫f² dV, divided by 35/(32π³l⁶w³), the value of ∫f⁴ dV, equals 18πl²w/35. This ratio is N₄/n₀. -/
theorem effective_site_count_per_site_density (l w : ℝ) (hl : 0 < l) (hw : 0 < w) :
    (3 / (4 * π * l ^ 2 * w)) ^ 2 / (35 / (32 * π ^ 3 * l ^ 6 * w ^ 3)) = 18 * π * l ^ 2 * w / 35 := by
  field_simp
  ring

/-- For positive q, a1 and a2, the local exponent q · d(ln T_tot)/dq of the combined dephasing time T_tot = 1/√(q·a1 + a2) equals −q·a1/(2(q·a1 + a2)), that is, −1/2 times the well's share of the total squared dephasing rate. -/
theorem local_isotopic_exponent_of_combined_dephasing_time (a1 a2 q : ℝ) (ha1 : 0 < a1) (ha2 : 0 < a2) (hq : 0 < q) :
    q * deriv (fun q ↦ log (1 / √(q * a1 + a2))) q = (-q) * a1 / (2 * (q * a1 + a2)) := by
  have hder : HasDerivAt (fun q ↦ log (1 / √(q * a1 + a2))) _ q :=
    ((hasDerivAt_const _ 1).fun_div ((((hasDerivAt_id' _).mul_const a1).add_const a2).sqrt (by positivity)) (by positivity)).log (by positivity)
  rw [hder.deriv]
  field_simp
  rw [Real.sq_sqrt (by positivity)]
  ring

end NuclearSpinDephasingInAQuantum
